import Mathlib

/-!
# Centre-to-edge depletion of diborane between stacked wafers

Diborane diffuses into the gaps between stacked wafers of radius Rs and thickness w, paired back to back. Each gap has width ss and two absorbing faces. The gas is stagnant, isothermal and steady. The dilute diborane has diffusivity Ds and concentration c, uniform across the thin gap and equal to cR at the rim. Each face removes ks·c molecules per unit area and time. The depletion parameter is f² = 2·ks·Rs²/(Ds·ss).

In a two-site model, a central disc of radius Rs/2 (or rho) absorbs at the centre concentration c₀ and is fed through its cylindrical wall by the gradient (cR − c₀)/Rs. A + B·x² is a parabolic concentration profile, with x the distance from the axis.

Respacing the same wafers evenly, two wafers in each length ss + 2w, gives single wafers with gap (ss + 2w)/2 − w.
-/

open Real

namespace CentreToEdgeDepletionOfDiborane

/-- At the centre concentration c₀ = cR/(1 + f²/4), the diffusive inflow into the disc of radius Rs/2 equals the uptake by its two faces. -/
theorem centre_concentration_satisfies_two_site_balance (Rs ss Ds ks cR : ℝ) (hRs : 0 < Rs) (hss : 0 < ss) (hDs : 0 < Ds) (hks : 0 < ks)
    (hcR : 0 < cR) :
    2 * π * (Rs / 2) * ss * Ds / Rs * (cR - cR / (1 + 2 * ks * Rs ^ 2 / (Ds * ss) / 4)) = 2 * ks * π * (Rs / 2) ^ 2 * cR / (1 + 2 * ks * Rs ^ 2 / (Ds * ss) / 4) := by
  field_simp
  ring

/-- For a central disc of radius rho, the uptake per unit centre concentration divided by the inflow per unit rim-to-centre concentration difference equals f²·rho/(2·Rs). -/
theorem uptake_to_inflow_coefficient_ratio_for_border_at_rho (Rs ss Ds ks rho : ℝ) (hRs : 0 < Rs) (hss : 0 < ss) (hDs : 0 < Ds) (hks : 0 < ks)
    (hrho : 0 < rho) :
    2 * ks * π * rho ^ 2 / (2 * π * rho * ss * Ds / Rs) = 2 * ks * Rs ^ 2 / (Ds * ss) * rho / (2 * Rs) := by
  field_simp

/-- The slope of the profile A + B·x² at x = Rs/2 equals the slope of its chord from the centre to the rim. -/
theorem parabola_slope_at_half_radius_equals_chord_slope (Rs A B : ℝ) (hRs : 0 < Rs) (hA : 0 < A) (hB : 0 < B) :
    deriv (fun x ↦ A + B * x ^ 2) (Rs / 2) = (A + B * Rs ^ 2 - A) / Rs := by
  have hder : HasDerivAt (fun x ↦ A + B * x ^ 2) _ (Rs / 2) :=
    (((hasDerivAt_id' _).fun_pow 2).const_mul B).const_add A
  rw [hder.deriv]
  field_simp
  ring

/-- For evenly spaced single wafers with inert backs, so that one face absorbs in each gap, the depletion parameter equals the value f² of the paired stack. -/
theorem single_wafers_with_inert_backs_keep_depletion_parameter (Rs ss Ds ks w : ℝ) (hRs : 0 < Rs) (hss : 0 < ss) (hDs : 0 < Ds) (hks : 0 < ks)
    (hw : 0 < w) (hne : Ds * ((ss + 2 * w) / 2 - w) ≠ 0) :
    ks * Rs ^ 2 / (Ds * ((ss + 2 * w) / 2 - w)) = 2 * ks * Rs ^ 2 / (Ds * ss) := by
  ring

/-- For evenly spaced single wafers whose fronts and backs both absorb with coefficient ks, the depletion parameter is twice the value f² of the paired stack. -/
theorem single_wafers_with_absorbing_backs_double_depletion_parameter (Rs ss Ds ks w : ℝ) (hRs : 0 < Rs) (hss : 0 < ss) (hDs : 0 < Ds) (hks : 0 < ks)
    (hw : 0 < w) (hne : Ds * ((ss + 2 * w) / 2 - w) ≠ 0) :
    2 * ks * Rs ^ 2 / (Ds * ((ss + 2 * w) / 2 - w)) = 2 * (2 * ks * Rs ^ 2 / (Ds * ss)) := by
  ring

end CentreToEdgeDepletionOfDiborane
